import Mathlib

/-!
# Kisliuk isotherm of precursor-mediated sticking

A gas molecule trapped on a surface hops from site to site until it chemisorbs on an empty site or desorbs. Filled sites are randomly arranged, and th is their fraction, the coverage. Trapping is equally likely over empty and filled sites.

At each visit to an empty site the molecule chemisorbs with probability pa or desorbs with probability pd; at a filled site it desorbs with probability pq. The Kisliuk constant is kk = pq/(pa + pd). The relative sticking probability is the sticking probability divided by its value on the clean surface.

The reduced exposure is the number of molecules that have arrived per site, at constant flux on an initially clean surface, times the clean-surface sticking probability.

In terms of rates, ua is the sum of the chemisorption and desorption rates over an empty site, uq the desorption rate over a filled site, and um the hopping rate over either.
-/

open Real

namespace KisliukIsothermOfPrecursorMediatedSticking

/-- The relative sticking probability, written with the probabilities for a single visit, equals 1/(1 + K·th/(1 − th)) with K = pq/(pa + pd). -/
theorem relative_sticking_eq_kisliuk_form (th pa pd pq : ℝ) (hth : 0 < th) (hpa : 0 < pa) (hpd : 0 < pd) (hpq : 0 < pq)
    (hne : (1 - th) * (pa + pd) + th * pq ≠ 0)
    (hne1 : 1 + pq / (pa + pd) * th / (1 - th) ≠ 0) (hne2 : 1 - th ≠ 0) :
    pa * (1 - th) / ((1 - th) * (pa + pd) + th * pq) * (pa + pd) / pa = 1 / (1 + pq / (pa + pd) * th / (1 - th)) := by
  field_simp

/-- The relative sticking probability minus the Langmuir value 1 − th equals (1 − kk)·th·(1 − th)/(1 − (1 − kk)·th). -/
theorem relative_sticking_sub_langmuir (th kk : ℝ) (hth : 0 < th) (hkk : 0 < kk) (hne : 1 - (1 - kk) * th ≠ 0) :
    (1 - th) / (1 - (1 - kk) * th) - (1 - th) = (1 - kk) * th * (1 - th) / (1 - (1 - kk) * th) := by
  grind

/-- The slope of the relative sticking probability against coverage, at fixed kk, is −kk/(1 − (1 − kk)·th)². -/
theorem deriv_relative_sticking_wrt_coverage (th kk : ℝ) (hth : 0 < th) (hkk : 0 < kk) (hne : 1 - (1 - kk) * th ≠ 0)
    (hne1 : (1 - (1 - kk) * th) ^ 2 ≠ 0) :
    deriv (fun th ↦ (1 - th) / (1 - (1 - kk) * th)) th = (-kk) / (1 - (1 - kk) * th) ^ 2 := by
  have hder : HasDerivAt (fun th ↦ (1 - th) / (1 - (1 - kk) * th)) _ th :=
    ((hasDerivAt_id' _).const_sub 1).fun_div (((hasDerivAt_id' _).const_mul (1 - kk)).const_sub 1) hne
  rw [hder.deriv]
  ring

/-- The reduced exposure (1 − kk)·th − kk·ln(1 − th) has the derivative 1 + kk·th/(1 − th) with respect to coverage, which is the reciprocal of the relative sticking probability. -/
theorem deriv_reduced_exposure_wrt_coverage (th kk : ℝ) (hth : 0 < th) (hkk : 0 < kk) (hne : 1 - th ≠ 0) :
    deriv (fun th ↦ (1 - kk) * th - kk * log (1 - th)) th = 1 + kk * th / (1 - th) := by
  have hder : HasDerivAt (fun th ↦ (1 - kk) * th - kk * log (1 - th)) _ th :=
    ((hasDerivAt_id' _).const_mul (1 - kk)).fun_sub ((((hasDerivAt_id' _).const_sub 1).log hne).const_mul kk)
  rw [hder.deriv]
  field_simp
  ring

/-- With the Kisliuk constant expressed by the rates as uq·(ua + um)/(ua·(uq + um)), its difference from 1 is um·(ua − uq)/(ua·(uq + um)). -/
theorem one_sub_kisliuk_constant_from_rates (ua uq um : ℝ) (hua : 0 < ua) (huq : 0 < uq) (hum : 0 < um) :
    1 - uq * (ua + um) / (ua * (uq + um)) = um * (ua - uq) / (ua * (uq + um)) := by
  field_simp
  ring

end KisliukIsothermOfPrecursorMediatedSticking
